import Mathlib

/-!
# Slopes of the quasi-ballistic drain current at fixed virtual-source charge

An n-channel transistor of width W holds a fixed mobile charge per area Q at the top of its source–channel barrier, the virtual source. Nondegenerate electrons of mass m occupy one subband; source and drain are reservoirs at temperature T. Beyond the barrier top, elastic backscattering transmits an energy-independent fraction tr of the electrons from either side; there is no tunnelling. The drain current of this model, taken as given here, is

I_d = W·Q·v_T·tr·(1 − e⁻ˣ)/(2 − tr + tr·e⁻ˣ),

where v_T = √(2k_BT/(πm)) is the unidirectional thermal velocity and x = qV_ds/(k_BT) is the reduced drain bias, with q the elementary charge and V_ds the drain–source voltage. With s = tr·(1 − e⁻ˣ), the normalized current I_d/(W·Q·v_T) equals s/(2 − s). The theorems give its derivative with respect to s and, at zero bias and fixed tr, with respect to x.
-/

open Real

namespace SlopesOfTheQuasiBallisticDrain

/-- For s > 0 and s ≠ 2, the derivative of the normalized drain current s/(2 − s) with respect to s is 2/(2 − s)². -/
theorem normalized_current_deriv_wrt_s (s : ℝ) (hs : 0 < s) (hne : 2 - s ≠ 0) (hne1 : (2 - s) ^ 2 ≠ 0) :
    deriv (fun s ↦ s / (2 - s)) s = 2 / (2 - s) ^ 2 := by
  have hder : HasDerivAt (fun s ↦ s / (2 - s)) _ s :=
    (hasDerivAt_id' _).fun_div ((hasDerivAt_id' _).const_sub 2) hne
  rw [hder.deriv]
  ring

/-- At fixed transmission tr > 0, the derivative of the normalized drain current with respect to the reduced drain bias x equals tr/2 at x = 0. -/
theorem normalized_current_zero_bias_slope_eq_half_transmission (tr : ℝ) (htr : 0 < tr) (hne : 2 - tr + tr * exp (-0) ≠ 0) :
    deriv (fun x ↦ tr * (1 - exp (-x)) / (2 - tr + tr * exp (-x))) 0 = tr / 2 := by
  have hder : HasDerivAt (fun x ↦ tr * (1 - exp (-x)) / (2 - tr + tr * exp (-x))) _ 0 :=
    (((hasDerivAt_id' _).fun_neg.exp.const_sub 1).const_mul tr).fun_div (((hasDerivAt_id' _).fun_neg.exp.const_mul tr).const_add (2 - tr)) (by positivity)
  rw [hder.deriv]
  simp
  ring

end SlopesOfTheQuasiBallisticDrain
